import Mathlib

/-!
# Laminar boundary layer on a flat board: velocity thickness and the constant of the thermal balance

A gas flows along a flat board heated behind an unheated starting length. The flow is steady, laminar, two-dimensional and incompressible, with constant properties and no pressure gradient. The integral method assumes cubic velocity and temperature profiles. The momentum balance then reads (39/280)U²δ′ = 3νU/(2δ), where δ is the velocity layer's thickness and a prime means d/dx. The energy balance reads ζδ[δ(ζ² − ζ⁴/14)]′ = 10α/U, where ζ ≤ 1 is the ratio of thermal to velocity thickness.

In the theorems, U0 is the free-stream speed U, nu0 the kinematic viscosity ν, al0 the thermal diffusivity α, and x the distance from the board's leading edge; all are positive. dv is the thickness δ = √(280νx/(13U)) at x, and the deriv expression is δ′ at x. The Prandtl number is Pr = ν/α.
-/

open Real

namespace LaminarBoundaryLayerOnAFlat

/-- The thickness δ = √(280νx/(13U)) satisfies the momentum balance for the cubic velocity profile, (39/280)U²δ′ = 3νU/(2δ). -/
theorem velocity_thickness_satisfies_momentum_balance (U0 nu0 x dv : ℝ) (hU0 : 0 < U0) (hnu0 : 0 < nu0) (hx : 0 < x)
    (edv : dv = √(280 * nu0 * x / (13 * U0))) :
    39 * U0 ^ 2 / 280 * deriv (fun x ↦ √(280 * nu0 * x / (13 * U0))) x = 3 * nu0 * U0 / (2 * dv) := by
  subst edv
  have hder : HasDerivAt (fun x ↦ √(280 * nu0 * x / (13 * U0))) _ x :=
    (((hasDerivAt_id' _).const_mul (280 * nu0)).div_const (13 * U0)).sqrt (by positivity)
  rw [hder.deriv]
  field_simp
  ring

/-- The product of the velocity thickness δ and its derivative with respect to x is δδ′ = 140ν/(13U), independent of x. -/
theorem velocity_thickness_times_slope_is_constant (U0 nu0 x dv : ℝ) (hU0 : 0 < U0) (hnu0 : 0 < nu0) (hx : 0 < x)
    (edv : dv = √(280 * nu0 * x / (13 * U0))) :
    dv * deriv (fun x ↦ √(280 * nu0 * x / (13 * U0))) x = 140 * nu0 / (13 * U0) := by
  subst edv
  have hder : HasDerivAt (fun x ↦ √(280 * nu0 * x / (13 * U0))) _ x :=
    (((hasDerivAt_id' _).const_mul (280 * nu0)).div_const (13 * U0)).sqrt (by positivity)
  rw [hder.deriv]
  field_simp
  ring

/-- The right side 10α/U of the energy balance, divided by the nonzero product δδ′, equals 13α/(14ν), that is, 13/(14 Pr). -/
theorem energy_balance_right_side_over_thickness_times_slope (U0 nu0 al0 x dv : ℝ) (hU0 : 0 < U0) (hnu0 : 0 < nu0) (hal0 : 0 < al0) (hx : 0 < x)
    (hne : dv * deriv (fun x ↦ √(280 * nu0 * x / (13 * U0))) x ≠ 0)
    (edv : dv = √(280 * nu0 * x / (13 * U0))) :
    10 * al0 / U0 / (dv * deriv (fun x ↦ √(280 * nu0 * x / (13 * U0))) x) = 13 * al0 / (14 * nu0) := by
  subst edv
  have hder : HasDerivAt (fun x ↦ √(280 * nu0 * x / (13 * U0))) _ x :=
    (((hasDerivAt_id' _).const_mul (280 * nu0)).div_const (13 * U0)).sqrt (by positivity)
  rw [hder.deriv]
  field_simp
  ring

end LaminarBoundaryLayerOnAFlat
